import Mathlib

/-!
# Ring diagrams of the electron gas: fourth-order power counting and an antiderivative for the ring sum

Consider the ring contributions to the energy per electron, in rydbergs, of a uniform, unpolarised three-dimensional electron gas at zero temperature. Here q is the wave-vector transfer in units of the Fermi wave number k_F, and lamb is the coupling λ = 4/(πk_F a₀), with a₀ the Bohr radius. Apart from its sign and a density-independent pair integral, the ring of order n has the integrand 24q²/(π²λ²) times a factor λ/(2q) for each of its n particle–hole pairs and 1/q for each of its n−1 energy denominators.

In the random-phase approximation at high density, the sum of all rings involves the integral of s³[ln(1 + r/s²) − r/s²] over s = q/√λ. Here r = 1 − u·arctan(1/u) is the small-q Lindhard function at scaled imaginary frequency u. With Y = s², this becomes the integral of [Y·ln(1 + r/Y) − r]/2 over Y.
-/

open Real

namespace RingDiagramsOfTheElectronGas

/-- For positive q and λ, the measure factor 24q²/(π²λ²), the four pair factors λ/(2q) and the factor 1/q³ from the three energy denominators of the fourth-order ring multiply to 24/(2⁴π²) · λ²/q⁵. -/
theorem fourth_order_ring_power_counting (q lamb : ℝ) (hq : 0 < q) (hlamb : 0 < lamb) :
    24 / (π ^ 2 * lamb ^ 2) * q ^ 2 * (lamb / (2 * q)) ^ 4 / q ^ 3 = 24 / (π ^ 2 * 2 ^ 4) * lamb ^ 2 / q ^ 5 := by
  field_simp

/-- For positive Y and r, the derivative of [Y²·ln(1 + r/Y) − rY − r²·ln(1 + Y/r)]/4 with respect to Y at fixed r equals the ring-sum integrand [Y·ln(1 + r/Y) − r]/2. -/
theorem ring_sum_integrand_antiderivative (Y r : ℝ) (hY : 0 < Y) (hr : 0 < r) :
    deriv (fun Y ↦ (Y ^ 2 * log (1 + r / Y) - r * Y - r ^ 2 * log (1 + Y / r)) / 4) Y = (Y * log (1 + r / Y) - r) / 2 := by
  have hder : HasDerivAt (fun Y ↦ (Y ^ 2 * log (1 + r / Y) - r * Y - r ^ 2 * log (1 + Y / r)) / 4) _ Y :=
    (((((hasDerivAt_id' _).fun_pow 2).fun_mul ((((hasDerivAt_const _ r).fun_div (hasDerivAt_id' _) (by positivity)).const_add 1).log (by positivity))).fun_sub ((hasDerivAt_id' _).const_mul r)).fun_sub (((((hasDerivAt_id' _).div_const r).const_add 1).log (by positivity)).const_mul (r ^ 2))).div_const 4
  rw [hder.deriv]
  field_simp
  ring

end RingDiagramsOfTheElectronGas
